import Mathlib

/-!
# Main line and plasmon satellite from a one-pole self-energy

An electron is removed, at zero temperature, from a single deep level whose hole couples linearly, with strength gs > 0, to one undamped plasmon of energy w > 0 (ħ = 1). Let x be the frequency measured from the bare level energy. With the second-order, one-pole self-energy gs²/(x + w), the Dyson equation gives two spectral lines, at the roots of x² + w·x − gs² = 0. The main line lies at xp = (−w + Rs)/2 and the satellite at xm = (−w − Rs)/2, where Rs = √(w² + 4·gs²) is the distance between them. Their weights, the residues of the propagator, are Zp = (1 + w/Rs)/2 for the main line and Zm = (1 − w/Rs)/2 for the satellite. The theorems take these expressions as hypotheses and establish algebraic relations among them.
-/

open Real

namespace MainLineAndPlasmonSatelliteFrom

/-- In the one-pole approximation, the distance Rs between main line and satellite equals the plasmon energy w plus twice the shift xp of the main line from the bare level. -/
theorem line_distance_eq_plasmon_energy_add_twice_main_line_shift (w gs Rs xp : ℝ) (hw : 0 < w) (hgs : 0 < gs) (eRs : Rs = √(w ^ 2 + 4 * gs ^ 2))
    (exp : xp = ((-w) + Rs) / 2) :
    w + 2 * xp = Rs := by
  subst exp eRs
  ring

/-- The weight Zp of the main line equals minus the satellite position xm, divided by the distance Rs between the two lines. -/
theorem main_line_weight_eq_neg_satellite_position_div_distance (w gs Rs Zp xm : ℝ) (hw : 0 < w) (hgs : 0 < gs) (eRs : Rs = √(w ^ 2 + 4 * gs ^ 2))
    (eZp : Zp = (1 + w / Rs) / 2) (exm : xm = ((-w) - Rs) / 2) :
    (-xm) / Rs = Zp := by
  subst exm eZp eRs
  field_simp
  ring

/-- The weight Zm of the satellite equals the shift xp of the main line, divided by the distance Rs between the two lines. -/
theorem satellite_weight_eq_main_line_shift_div_distance (w gs Rs Zm xp : ℝ) (hw : 0 < w) (hgs : 0 < gs) (eRs : Rs = √(w ^ 2 + 4 * gs ^ 2))
    (eZm : Zm = (1 - w / Rs) / 2) (exp : xp = ((-w) + Rs) / 2) :
    xp / Rs = Zm := by
  subst exp eZm eRs
  field_simp
  ring

end MainLineAndPlasmonSatelliteFrom
